import Mathlib

/-!
# Growth rate of the base charges in a cross-coupled npn–pnp transistor pair

An npn and a pnp transistor, both forward active, each feed their collector current into the other's base. Their transit times τFn, τFp and base lifetimes Bn, Bp are constant. There are no shunt resistors, depletion capacitances or continuing trigger current. Base charges proportional to exp(st) require the characteristic equation (1+s·Bn)(1+s·Bp) = G, where G = Bn·Bp/(τFn·τFp) is the loop gain. The growth rate s is the larger root.

With τ₀ = √(τFn·τFp), a = τ₀/Bn and b = τ₀/Bp, this root is s·τ₀ = √(1+(a−b)²/4) − (a+b)/2, and ab = 1/G. When the two lifetimes are equal, tS denotes their common value. With T = Bn+Bp, eta = Bn·Bp/T² and e = G−1, the excess of the loop gain over threshold, the same root is s·T = 2e/(1+√(1+4·eta·e)).
-/

open Real

namespace GrowthRateOfTheBaseCharges

/-- The squares of the two terms of the dimensionless growth rate, √(1+(a−b)²/4) and (a+b)/2, differ by 1 − ab. -/
theorem squares_of_growth_rate_terms_differ_by_one_sub_ab (a b : ℝ) (ha : 0 < a) (hb : 0 < b) :
    1 + (a - b) ^ 2 / 4 - ((a + b) / 2) ^ 2 = 1 - a * b := by
  ring

/-- When both base lifetimes equal tS, the rate s = (√G − 1)/tS satisfies the characteristic equation (1 + s·tS)² = G. -/
theorem equal_lifetime_rate_solves_characteristic_equation (G tS : ℝ) (hG : 0 < G) (htS : 0 < tS) :
    (1 + tS * (√G - 1) / tS) ^ 2 = G := by
  grind

/-- The left side of the characteristic equation minus one, (1 + s·Bn)(1 + s·Bp) − 1, equals sT + eta·(sT)², where T = Bn + Bp and eta = Bn·Bp/T². -/
theorem characteristic_product_in_terms_of_lifetime_sum (s Bn Bp : ℝ) (hs : 0 < s) (hBn : 0 < Bn) (hBp : 0 < Bp) :
    (1 + s * Bn) * (1 + s * Bp) - 1 = s * (Bn + Bp) + Bn * Bp / (Bn + Bp) ^ 2 * (s * (Bn + Bp)) ^ 2 := by
  field_simp
  ring

/-- For positive eta, the expression 2e/(1 + √(1 + 4·eta·e)) for the scaled growth rate sT has derivative 1 with respect to the excess loop gain e at the threshold e = 0, with eta held fixed. -/
theorem scaled_growth_rate_has_unit_slope_at_threshold (eta : ℝ) (heta : 0 < eta) (hne : 1 + √(1 + 4 * eta * 0) ≠ 0) :
    deriv (fun e ↦ 2 * e / (1 + √(1 + 4 * eta * e))) 0 = 1 := by
  have hder : HasDerivAt (fun e ↦ 2 * e / (1 + √(1 + 4 * eta * e))) _ 0 :=
    ((hasDerivAt_id' _).const_mul 2).fun_div (((((hasDerivAt_id' _).const_mul (4 * eta)).const_add 1).sqrt (by positivity)).const_add 1) (by positivity)
  rw [hder.deriv]
  norm_num

end GrowthRateOfTheBaseCharges
